import Mathlib

/-!
# Errors of the static and linearised self-energy for the upper band of a BN monolayer

A BN monolayer is modelled with one orbital per atom, on-site energies +D on B and −D on N (D > 0), and nearest-neighbour hopping −t. The symbol sy is the squared B–N coupling t²|f|², where f is the sum of the Bloch phase factors over the three neighbours. Eliminating N gives the B level the self-energy Σ(E) = sy/(E + D), so the band energies satisfy E = D + Σ(E). For the upper band E = D + yy, where yy is the exact shift from the B level. The theorems assume yy > 0 and this band equation in the form sy = yy·(2D + yy). Evaluating Σ at E = D gives the static shift sy/(2D). Keeping also its first derivative with respect to E there gives the linearised shift 2D·sy/(4D² + sy).
-/

open Real

namespace ErrorsOfTheStaticAndLinearised

/-- The static shift sy/(2D) exceeds the exact upper-band shift yy by yy²/(2D). -/
theorem static_shift_error (D yy sy : ℝ) (hD : 0 < D) (hyy : 0 < yy) (esy : sy = yy * (2 * D + yy)) :
    sy / (2 * D) - yy = yy ^ 2 / (2 * D) := by
  subst esy
  field_simp
  ring

/-- The linearised shift 2D·sy/(4D² + sy) falls short of the exact upper-band shift yy by yy³/(4D² + 2D·yy + yy²). -/
theorem linearised_shift_error (D yy sy : ℝ) (hD : 0 < D) (hyy : 0 < yy) (esy : sy = yy * (2 * D + yy)) :
    yy - 2 * D * sy / (4 * D ^ 2 + sy) = yy ^ 3 / (4 * D ^ 2 + 2 * D * yy + yy ^ 2) := by
  subst esy
  field_simp
  ring

end ErrorsOfTheStaticAndLinearised
